import Mathlib

/-!
# Field relaxation in an Al₂O₃/TiO₂ nanolaminate capacitor after a voltage step

A planar capacitor of alternating Al₂O₃ (1) and TiO₂ (2) layers is uncharged until time t = 0, then held at voltage U. The layers are uniform and ohmic, with constant absolute permittivities ep1, ep2, conductivities s1, s2 and summed thicknesses d1, d2, all positive; interfaces and electrodes add no resistance. Fields count positive away from the positive electrode.

Abbreviate Ks = ep1·d2 + ep2·d1, Gs = s1·d2 + s2·d1, Dl = ep2·s1 − ep1·s2. The Al₂O₃ field Ea is taken to pass exponentially from ep2·U/Ks (capacitive division) to s2·U/Gs (resistive division) with time constant taus = Ks/Gs. The TiO₂ field is Eb = (U − Ea·d1)/d2. Qs = ep2·Eb − ep1·Ea is the free charge per area on an interface crossed from 1 to 2 in the positive direction. TiO₂'s share of the final voltage is ws = s1·d2/Gs.
-/

open Real

namespace FieldRelaxationInAnAlO

/-- For t > 0, the exponential Al₂O₃ field with time constant taus = Ks/Gs satisfies the relaxation equation Ks·dEa/dt + Gs·Ea = s2·U. -/
theorem exponential_field_solves_relaxation_equation (ep1 ep2 s1 s2 d1 d2 U t Gs Ks taus Ea : ℝ) (hep1 : 0 < ep1) (hep2 : 0 < ep2)
    (hs1 : 0 < s1) (hs2 : 0 < s2) (hd1 : 0 < d1) (hd2 : 0 < d2) (hU : 0 < U) (ht : 0 < t)
    (eGs : Gs = s1 * d2 + s2 * d1) (eKs : Ks = ep1 * d2 + ep2 * d1) (etaus : taus = Ks / Gs)
    (eEa : Ea = s2 * U / Gs + (ep2 * U / Ks - s2 * U / Gs) * exp ((-t) / taus)) :
    Ks * deriv (fun t ↦ s2 * U / (s1 * d2 + s2 * d1) + (ep2 * U / (ep1 * d2 + ep2 * d1) - s2 * U / (s1 * d2 + s2 * d1)) * exp ((-t) / ((ep1 * d2 + ep2 * d1) / (s1 * d2 + s2 * d1)))) t + Gs * Ea = s2 * U := by
  subst eEa etaus eKs eGs
  have hder : HasDerivAt (fun t ↦ s2 * U / (s1 * d2 + s2 * d1) + (ep2 * U / (ep1 * d2 + ep2 * d1) - s2 * U / (s1 * d2 + s2 * d1)) * exp ((-t) / ((ep1 * d2 + ep2 * d1) / (s1 * d2 + s2 * d1)))) _ t :=
    (((hasDerivAt_id' _).fun_neg.div_const ((ep1 * d2 + ep2 * d1) / (s1 * d2 + s2 * d1))).exp.const_mul (ep2 * U / (ep1 * d2 + ep2 * d1) - s2 * U / (s1 * d2 + s2 * d1))).const_add (s2 * U / (s1 * d2 + s2 * d1))
  rw [hder.deriv]
  field_simp
  ring

/-- For the exponential Al₂O₃ field and the corresponding TiO₂ field, the free interface charge per area at t > 0 is Qs = (U·Dl/Gs)·(1 − exp(−t/taus)). -/
theorem interface_charge_builds_up_exponentially (ep1 ep2 s1 s2 d1 d2 U t Dl Gs Ks taus Ea Eb Qs : ℝ) (hep1 : 0 < ep1) (hep2 : 0 < ep2)
    (hs1 : 0 < s1) (hs2 : 0 < s2) (hd1 : 0 < d1) (hd2 : 0 < d2) (hU : 0 < U) (ht : 0 < t)
    (eDl : Dl = ep2 * s1 - ep1 * s2) (eGs : Gs = s1 * d2 + s2 * d1)
    (eKs : Ks = ep1 * d2 + ep2 * d1) (etaus : taus = Ks / Gs)
    (eEa : Ea = s2 * U / Gs + (ep2 * U / Ks - s2 * U / Gs) * exp ((-t) / taus))
    (eEb : Eb = (U - Ea * d1) / d2) (eQs : Qs = ep2 * Eb - ep1 * Ea) :
    Qs = U * Dl / Gs * (1 - exp ((-t) / taus)) := by
  subst eQs eEb eEa etaus eKs eGs eDl
  field_simp
  ring

/-- The time constant of the stack is the weighted mean of the dielectric relaxation times ep1/s1 of Al₂O₃ and ep2/s2 of TiO₂, with weights ws and 1 − ws respectively. -/
theorem time_constant_is_weighted_mean_of_layer_times (ep1 ep2 s1 s2 d1 d2 Gs Ks taus ws : ℝ) (hep1 : 0 < ep1) (hep2 : 0 < ep2) (hs1 : 0 < s1)
    (hs2 : 0 < s2) (hd1 : 0 < d1) (hd2 : 0 < d2) (eGs : Gs = s1 * d2 + s2 * d1)
    (eKs : Ks = ep1 * d2 + ep2 * d1) (etaus : taus = Ks / Gs) (ews : ws = s1 * d2 / Gs) :
    ws * ep1 / s1 + (1 - ws) * ep2 / s2 = taus := by
  subst ews etaus eKs eGs
  field_simp
  ring

/-- If both materials have the same dielectric relaxation time, so that the TiO₂ conductivity is s1·ep2/ep1, the time constant of the stack equals that common time ep1/s1. -/
theorem time_constant_equals_layer_time_when_layer_times_agree (ep1 ep2 s1 d1 d2 : ℝ) (hep1 : 0 < ep1) (hep2 : 0 < ep2) (hs1 : 0 < s1) (hd1 : 0 < d1)
    (hd2 : 0 < d2) :
    (ep1 * d2 + ep2 * d1) / (s1 * d2 + s1 * ep2 / ep1 * d1) = ep1 / s1 := by
  field_simp

/-- The initial Al₂O₃ field, given by capacitive division, minus the final one, given by resistive division, equals U·d2·Dl/(Ks·Gs). -/
theorem difference_of_capacitive_and_resistive_fields (ep1 ep2 s1 s2 d1 d2 U Dl Gs Ks : ℝ) (hep1 : 0 < ep1) (hep2 : 0 < ep2) (hs1 : 0 < s1)
    (hs2 : 0 < s2) (hd1 : 0 < d1) (hd2 : 0 < d2) (hU : 0 < U)
    (eDl : Dl = ep2 * s1 - ep1 * s2) (eGs : Gs = s1 * d2 + s2 * d1)
    (eKs : Ks = ep1 * d2 + ep2 * d1) :
    ep2 * U / Ks - s2 * U / Gs = U * d2 * Dl / (Ks * Gs) := by
  subst eKs eGs eDl
  field_simp
  ring

end FieldRelaxationInAnAlO
